import Mathlib

/-!
# Primary X-ray fluorescence from a film of finite thickness

A flat homogeneous film (density ρ, thickness t) is excited by a parallel beam of energy E₀ at angle ψ₁. Its line of energy Eᵢ is detected at angle ψ₂, both angles measured from the surface. Rays are straight, attenuation follows the Beer–Lambert law, and only primary fluorescence counts. The count rate is I = A[1 − exp(−χρt)]/(χ sin ψ₁), with A independent of thickness and χ = μ(E₀)/sin ψ₁ + μ(Eᵢ)/sin ψ₂, where μ is the film's total mass attenuation coefficient.

In the theorems, ma and mb are the areal masses of two slabs a and b of the film material, Ia is the count rate of slab a alone, and k = χ. A slab of areal mass m attenuates the signal from below by exp(−k·m). Further, pa = μ(E₀), pb = μ(Eᵢ), na = sin ψ₁, nb = sin ψ₂ and x = χρt.
-/

open Real

namespace PrimaryXRayFluorescenceFromA

/-- If slab b alone gives the count rate Ia·[1 − exp(−k·mb)]/[1 − exp(−k·ma)], the stack gives the same total rate whether slab a or slab b is on top. In each order, the lower slab's rate is multiplied by the upper slab's attenuation factor. -/
theorem stacking_order_does_not_change_count_rate (ma mb k Ia : ℝ) (hma : 0 < ma) (hmb : 0 < mb) (hk : 0 < k) (hIa : 0 < Ia)
    (hne : 1 - exp ((-k) * ma) ≠ 0) :
    Ia + exp ((-k) * ma) * Ia * (1 - exp ((-k) * mb)) / (1 - exp ((-k) * ma)) = Ia * (1 - exp ((-k) * mb)) / (1 - exp ((-k) * ma)) + exp ((-k) * mb) * Ia := by
  grind

/-- The factor 1/(χ sin ψ₁) in the thick-film count rate equals 1/[μ(E₀) + μ(Eᵢ) sin ψ₁/sin ψ₂]. -/
theorem thick_film_factor_in_attenuation_coefficients (pa pb na nb : ℝ) (hpa : 0 < pa) (hpb : 0 < pb) (hna : 0 < na) (hnb : 0 < nb) :
    1 / ((pa / na + pb / nb) * na) = 1 / (pa + pb * na / nb) := by
  field_simp

/-- For the saturation curve f(x) = 1 − exp(−x) with x > 0, the reciprocal logarithmic slope f(x)/(x·f′(x)) equals (eˣ − 1)/x. This ratio is d ln t/d ln I, the factor by which a small relative error in the count rate passes into the thickness. -/
theorem thickness_error_amplification_factor (x : ℝ) (hx : 0 < x) (hne : x * deriv (fun x ↦ 1 - exp (-x)) x ≠ 0) :
    (1 - exp (-x)) / (x * deriv (fun x ↦ 1 - exp (-x)) x) = (exp x - 1) / x := by
  have hder : HasDerivAt (fun x ↦ 1 - exp (-x)) _ x :=
    (hasDerivAt_id' _).fun_neg.exp.const_sub 1
  rw [hder.deriv]
  simp only [Real.exp_add, Real.exp_sub, Real.exp_neg]
  field_simp

end PrimaryXRayFluorescenceFromA
